import Mathlib

/-!
# Triode-region discharge in a square-law CMOS inverter

After the input of a CMOS inverter jumps from zero to the supply voltage, the n-channel transistor alone discharges the constant load capacitance Cc from the output to ground. The transistor's source and body are grounded, and its current follows the square law without delay. The output voltage, measured from ground, is y. The gate overdrive Ug is the supply voltage minus the constant threshold voltage, and kk is the transconductance parameter in amperes per volt squared. The drain current is kk·Ug²/2 in saturation (y ≥ Ug) and kk·(Ug·y − y²/2) in the triode region (0 ≤ y ≤ Ug). The time s is counted from the moment when the output reaches Ug and the triode stage begins.
-/

open Real

namespace TriodeRegionDischargeInASquare

/-- The derivative of ln(y/(2Ug − y))/Ug with respect to the output voltage y is 1/(Ug·y − y²/2), which is kk divided by the triode current. -/
theorem deriv_log_antiderivative_eq_inv_triode_factor (y Ug : ℝ) (hy : 0 < y) (hUg : 0 < Ug) (hne : 2 * Ug - y ≠ 0)
    (hne1 : Ug * y - y ^ 2 / 2 ≠ 0) :
    deriv (fun y ↦ log (y / (2 * Ug - y)) / Ug) y = 1 / (Ug * y - y ^ 2 / 2) := by
  have hder : HasDerivAt (fun y ↦ log (y / (2 * Ug - y)) / Ug) _ y :=
    (((hasDerivAt_id' _).fun_div ((hasDerivAt_id' _).const_sub (2 * Ug)) hne).log (by positivity)).div_const Ug
  rw [hder.deriv]
  field_simp
  ring

/-- The output waveform 2Ug/(1 + exp(kk·Ug·s/Cc)) satisfies the discharge equation of the triode stage: Cc times its time derivative equals minus the triode current. -/
theorem triode_waveform_satisfies_discharge_equation (s Ug kk Cc : ℝ) (hs : 0 < s) (hUg : 0 < Ug) (hkk : 0 < kk) (hCc : 0 < Cc) :
    Cc * deriv (fun s ↦ 2 * Ug / (1 + exp (kk * Ug * s / Cc))) s = (-kk) * (Ug * (2 * Ug / (1 + exp (kk * Ug * s / Cc))) - (2 * Ug / (1 + exp (kk * Ug * s / Cc))) ^ 2 / 2) := by
  have hder : HasDerivAt (fun s ↦ 2 * Ug / (1 + exp (kk * Ug * s / Cc))) _ s :=
    (hasDerivAt_const _ (2 * Ug)).fun_div ((((hasDerivAt_id' _).const_mul (kk * Ug)).div_const Cc).exp.const_add 1) (by positivity)
  rw [hder.deriv]
  field_simp
  ring

/-- At fixed output voltage y, the derivative of the triode current with respect to the gate overdrive Ug is kk·y. -/
theorem deriv_triode_current_wrt_overdrive (y Ug kk : ℝ) (hy : 0 < y) (hUg : 0 < Ug) (hkk : 0 < kk) :
    deriv (fun Ug ↦ kk * (Ug * y - y ^ 2 / 2)) Ug = kk * y := by
  have hder : HasDerivAt (fun Ug ↦ kk * (Ug * y - y ^ 2 / 2)) _ Ug :=
    (((hasDerivAt_id' _).mul_const y).sub_const (y ^ 2 / 2)).const_mul kk
  rw [hder.deriv]
  ring

/-- The saturation expression for the drain current minus the triode expression at output voltage y equals kk·(Ug − y)²/2. -/
theorem saturation_minus_triode_current (y Ug kk : ℝ) (hy : 0 < y) (hUg : 0 < Ug) (hkk : 0 < kk) :
    kk * Ug ^ 2 / 2 - kk * (Ug * y - y ^ 2 / 2) = kk * (Ug - y) ^ 2 / 2 := by
  ring

end TriodeRegionDischargeInASquare
